import Mathlib

/-!
# Ring Counts and Neighbour Sizes in a Silica Bilayer Map

Seen from above, a model silica bilayer is a map with silicon atoms as vertices and in-sheet Si–O–Si bridges as bonds. Three bonds meet at each vertex, and the size of a ring is its number of sides.

A disc-shaped patch cut from the map has f rings and B boundary bonds. At B2 of its boundary vertices the third bond points out of the patch.

In a periodic map the mean ring size is 6, and v is the variance of the ring size. For a ring size n, m(n) is the mean size of the ring across a side, averaged over all sides of rings of size n. The product n·m(n) is assumed to be linear in n with slope 6 − a, which gives m(n) = 6 − a + (6a + v)/n. Averaged over all ring sides of the map, the neighbour size is 6 + v/6.
-/

open Real

namespace RingCountsAndNeighbourSizesIn

/-- With E = 3f − 3 + B2 bonds and (2E + B2)/3 vertices, a patch of f rings satisfies Euler's relation for a disc: vertices minus bonds plus rings equals 1. -/
theorem patch_bond_count_satisfies_euler_relation (f B2 : ℝ) (hf : 0 < f) (hB2 : 0 < B2) :
    (2 * (3 * f - 3 + B2) + B2) / 3 - (3 * f - 3 + B2) + f = 1 := by
  ring

/-- For a patch with 3f − 3 + B2 bonds, the sum of the ring sizes, written as twice the number of bonds minus the B boundary bonds, equals 6f − 6 + 2·B2 − B. -/
theorem patch_ring_size_sum (f B B2 : ℝ) (hf : 0 < f) (hB : 0 < B) (hB2 : 0 < B2) :
    2 * (3 * f - 3 + B2) - B = 6 * f - 6 + 2 * B2 - B := by
  ring

/-- For positive a, the mean neighbour size given by the linear law for rings of size n differs from the average over all ring sides, 6 + v/6, by (6a + v)(1/n − 1/6). -/
theorem neighbour_size_deviation_from_side_average (n a v : ℝ) (hn : 0 < n) (ha : 0 < a) (hv : 0 < v) :
    6 - a + (6 * a + v) / n - (6 + v / 6) = (6 * a + v) * (1 / n - 1 / 6) := by
  ring

end RingCountsAndNeighbourSizesIn
